import Mathlib

/-!
# Silicon deposition from a chlorosilane: response of the flux to mass transfer and HCl

Silicon grows from a chlorosilane with n chlorine atoms per molecule, dilute in hydrogen, and releases n HCl per deposited atom. In the steady state both gases diffuse through a stagnant film, with mass-transfer coefficients hS (chlorosilane) and hH (HCl). Their bulk concentrations are CS and CH. The net surface rate is kf times the chlorosilane concentration at the surface minus kr times that of HCl. This gives the net deposition flux Jf = (kf·CS − kr·CH)/Del, in silicon atoms per area and time, with Del = 1 + kf/hS + n·kr/hH.

A second rate law, for n = 3, has the reverse term kap times the cube of the surface HCl concentration. Its flux y is a zero of the residual y − kf·(CS − y/hS) + kap·(CH + 3y/hH)³, and ks stands for kap·(CH + 3y/hH)².
-/

open Real

namespace SiliconDepositionFromAChlorosilaneResponse

/-- The derivative of the deposition flux with respect to the chlorosilane mass-transfer coefficient, multiplied by that coefficient, equals the flux times (kf/hS)/Del. -/
theorem flux_sensitivity_to_chlorosilane_transfer (kf kr hS hH CS CH n Del Jf : ℝ) (hkf : 0 < kf) (hkr : 0 < kr) (hhS : 0 < hS)
    (hhH : 0 < hH) (hCS : 0 < CS) (hCH : 0 < CH) (hn : 0 < n)
    (eDel : Del = 1 + kf / hS + n * kr / hH) (eJf : Jf = (kf * CS - kr * CH) / Del) :
    hS * deriv (fun hS ↦ (kf * CS - kr * CH) / (1 + kf / hS + n * kr / hH)) hS = Jf * (kf / hS) / Del := by
  subst eJf eDel
  have hder : HasDerivAt (fun hS ↦ (kf * CS - kr * CH) / (1 + kf / hS + n * kr / hH)) _ hS :=
    (hasDerivAt_const _ (kf * CS - kr * CH)).fun_div ((((hasDerivAt_const _ kf).fun_div (hasDerivAt_id' _) (by positivity)).const_add 1).add_const (n * kr / hH)) (by positivity)
  rw [hder.deriv]
  field_simp
  ring

/-- The derivative of the deposition flux with respect to the HCl mass-transfer coefficient, multiplied by that coefficient, equals the flux times (n·kr/hH)/Del. -/
theorem flux_sensitivity_to_hcl_transfer (kf kr hS hH CS CH n Del Jf : ℝ) (hkf : 0 < kf) (hkr : 0 < kr) (hhS : 0 < hS)
    (hhH : 0 < hH) (hCS : 0 < CS) (hCH : 0 < CH) (hn : 0 < n)
    (eDel : Del = 1 + kf / hS + n * kr / hH) (eJf : Jf = (kf * CS - kr * CH) / Del) :
    hH * deriv (fun hH ↦ (kf * CS - kr * CH) / (1 + kf / hS + n * kr / hH)) hH = Jf * (n * kr / hH) / Del := by
  subst eJf eDel
  have hder : HasDerivAt (fun hH ↦ (kf * CS - kr * CH) / (1 + kf / hS + n * kr / hH)) _ hH :=
    (hasDerivAt_const _ (kf * CS - kr * CH)).fun_div (((hasDerivAt_const _ (n * kr)).fun_div (hasDerivAt_id' _) (by positivity)).const_add (1 + kf / hS)) (by positivity)
  rw [hder.deriv]
  field_simp
  ring

/-- With the linear rate law, the derivative of the deposition flux with respect to the bulk HCl concentration is −kr/Del. -/
theorem flux_slope_in_bulk_hcl_linear_law (kf kr hS hH CS CH n Del : ℝ) (hkf : 0 < kf) (hkr : 0 < kr) (hhS : 0 < hS) (hhH : 0 < hH)
    (hCS : 0 < CS) (hCH : 0 < CH) (hn : 0 < n) (eDel : Del = 1 + kf / hS + n * kr / hH) :
    deriv (fun CH ↦ (kf * CS - kr * CH) / (1 + kf / hS + n * kr / hH)) CH = (-kr) / Del := by
  subst eDel
  have hder : HasDerivAt (fun CH ↦ (kf * CS - kr * CH) / (1 + kf / hS + n * kr / hH)) _ CH :=
    (((hasDerivAt_id' _).const_mul kr).const_sub (kf * CS)).div_const (1 + kf / hS + n * kr / hH)
  rw [hder.deriv]
  ring

/-- For the third-order reverse reaction, minus the derivative of the residual with respect to the bulk HCl concentration, divided by its derivative with respect to the flux y, equals −3ks/(1 + kf/hS + 9ks/hH). -/
theorem implicit_slope_in_bulk_hcl_third_order_law (kf hS hH CS CH kap y ks : ℝ) (hkf : 0 < kf) (hhS : 0 < hS) (hhH : 0 < hH) (hCS : 0 < CS)
    (hCH : 0 < CH) (hkap : 0 < kap) (hy : 0 < y)
    (hne : deriv (fun y ↦ y - kf * (CS - y / hS) + kap * (CH + 3 * y / hH) ^ 3) y ≠ 0)
    (eks : ks = kap * (CH + 3 * y / hH) ^ 2) :
    (-deriv (fun CH ↦ y - kf * (CS - y / hS) + kap * (CH + 3 * y / hH) ^ 3) CH) / deriv (fun y ↦ y - kf * (CS - y / hS) + kap * (CH + 3 * y / hH) ^ 3) y = (-3) * ks / (1 + kf / hS + 9 * ks / hH) := by
  subst eks
  have hder1 : HasDerivAt (fun CH ↦ y - kf * (CS - y / hS) + kap * (CH + 3 * y / hH) ^ 3) _ CH :=
    ((((hasDerivAt_id' _).add_const (3 * y / hH)).fun_pow 3).const_mul kap).const_add (y - kf * (CS - y / hS))
  have hder2 : HasDerivAt (fun y ↦ y - kf * (CS - y / hS) + kap * (CH + 3 * y / hH) ^ 3) _ y :=
    ((hasDerivAt_id' _).fun_sub ((((hasDerivAt_id' _).div_const hS).const_sub CS).const_mul kf)).fun_add ((((((hasDerivAt_id' _).const_mul 3).div_const hH).const_add CH).fun_pow 3).const_mul kap)
  rw [hder1.deriv, hder2.deriv]
  ring

end SiliconDepositionFromAChlorosilaneResponse
